import Mathlib

/-!
# Optimal burn-in time for a lot with weak units

A fraction pp of a lot is weak, with constant failure rate hh in use; the other units never fail. Burn-in lasts a time tt and multiplies this rate by aa. Survivors are shipped for a mission of length mm. Each unit started costs bb per hour for the full burn-in time; a burn-in failure costs rr, a field failure ff. The expected cost per unit started is

C = bb·tt + pp·rr·(1 − exp(−aa·hh·tt)) + pp·ff·(1 − exp(−hh·mm))·exp(−aa·hh·tt).

The expected gain from catching one weak unit is D = ff·(1 − exp(−hh·mm)) − rr, and xx is the dimensionless ratio aa·hh·pp·D/bb. For xx > 1, the cost is minimal at the time (pp·D/bb)·log(xx)/xx, and the saving over no burn-in is then pp·D·(1 − (1 + log xx)/xx). Here log is the natural logarithm. The theorems take all their variables positive.
-/

open Real

namespace OptimalBurnInTimeForA

/-- The derivative of the expected cost per unit started with respect to the burn-in time tt is bb − aa·hh·pp·D·exp(−aa·hh·tt), where D = ff·(1 − exp(−hh·mm)) − rr. -/
theorem deriv_expected_cost_wrt_burn_in_time (aa hh tt mm bb rr ff pp : ℝ) (haa : 0 < aa) (hhh : 0 < hh) (htt : 0 < tt) (hmm : 0 < mm)
    (hbb : 0 < bb) (hrr : 0 < rr) (hff : 0 < ff) (hpp : 0 < pp) :
    deriv (fun tt ↦ bb * tt + pp * rr * (1 - exp ((-aa) * hh * tt)) + pp * ff * (1 - exp ((-hh) * mm)) * exp ((-aa) * hh * tt)) tt = bb - aa * hh * pp * (ff * (1 - exp ((-hh) * mm)) - rr) * exp ((-aa) * hh * tt) := by
  have hder : HasDerivAt (fun tt ↦ bb * tt + pp * rr * (1 - exp ((-aa) * hh * tt)) + pp * ff * (1 - exp ((-hh) * mm)) * exp ((-aa) * hh * tt)) _ tt :=
    (((hasDerivAt_id' _).const_mul bb).fun_add ((((hasDerivAt_id' _).const_mul ((-aa) * hh)).exp.const_sub 1).const_mul (pp * rr))).fun_add (((hasDerivAt_id' _).const_mul ((-aa) * hh)).exp.const_mul (pp * ff * (1 - exp ((-hh) * mm))))
  rw [hder.deriv]
  ring

/-- The function log(xx)/xx, which for xx > 1 is the optimal burn-in time in units of pp·D/bb, has the derivative (1 − log xx)/xx² with respect to xx. -/
theorem deriv_scaled_optimal_burn_in_time (xx : ℝ) (hxx : 0 < xx) :
    deriv (fun xx ↦ log xx / xx) xx = (1 - log xx) / xx ^ 2 := by
  have hder : HasDerivAt (fun xx ↦ log xx / xx) _ xx :=
    ((hasDerivAt_id' _).log (by positivity)).fun_div (hasDerivAt_id' _) (by positivity)
  rw [hder.deriv]
  field_simp

/-- The function 1 − (1 + log xx)/xx, which for xx > 1 is the saving at the optimal burn-in time in units of pp·D, has the derivative log(xx)/xx² with respect to xx. -/
theorem deriv_scaled_optimal_saving (xx : ℝ) (hxx : 0 < xx) :
    deriv (fun xx ↦ 1 - (1 + log xx) / xx) xx = log xx / xx ^ 2 := by
  have hder : HasDerivAt (fun xx ↦ 1 - (1 + log xx) / xx) _ xx :=
    ((((hasDerivAt_id' _).log (by positivity)).const_add 1).fun_div (hasDerivAt_id' _) (by positivity)).const_sub 1
  rw [hder.deriv]
  field_simp
  ring

end OptimalBurnInTimeForA
